import Mathlib

/-!
# Apparent emissivity of a wafer facing a cold reflecting plate

An opaque wafer faces a parallel, opaque plate across a gap that neither absorbs nor emits. Both faces are uniform, reflect and emit diffusely, and are wide enough to count as infinite planes. The plate is so cold that its own emission is neglected, and no outside light enters the gap. All quantities refer to one wavelength.

ew is the emissivity of the wafer and rp the reflectance of the plate. The wafer reflects the fraction 1 − ew, so rp * (1 − ew) is the factor by which one round trip between the faces multiplies the flux, and D = 1 − rp * (1 − ew). The apparent emissivity fa = ew / D is the total flux leaving the wafer, emitted and reflected, divided by the flux emitted by a black body at the wafer's temperature. This formula for fa is a premise here.
-/

open Real

namespace ApparentEmissivityOfAWaferFacing

/-- The apparent emissivity differs from the black-body value 1 by the product of the plate's absorptance 1 − rp and the wafer's reflectance 1 − ew, divided by D. -/
theorem one_sub_apparent_emissivity (ew rp D fa : ℝ) (hew : 0 < ew) (hrp : 0 < rp) (hne : D ≠ 0) (eD : D = 1 - rp * (1 - ew))
    (efa : fa = ew / D) :
    1 - fa = (1 - rp) * (1 - ew) / D := by
  subst efa eD
  field_simp
  ring

/-- The ratio of the apparent emissivity to its difference from 1 equals the same ratio for the wafer's own emissivity, divided by 1 − rp. -/
theorem apparent_emissivity_div_one_sub (ew rp D fa : ℝ) (hew : 0 < ew) (hrp : 0 < rp) (hne : D ≠ 0) (hne1 : 1 - fa ≠ 0)
    (hne2 : (1 - ew) * (1 - rp) ≠ 0) (eD : D = 1 - rp * (1 - ew)) (efa : fa = ew / D) :
    fa / (1 - fa) = ew / ((1 - ew) * (1 - rp)) := by
  subst efa eD
  field_simp
  ring

/-- At fixed plate reflectance, the logarithmic derivative of the apparent emissivity with respect to the wafer's emissivity, d ln fa / d ln ew, is (1 − rp) / D. -/
theorem log_deriv_apparent_emissivity_wrt_wafer_emissivity (ew rp D : ℝ) (hew : 0 < ew) (hrp : 0 < rp) (hne : 1 - rp * (1 - ew) ≠ 0) (hne1 : D ≠ 0)
    (eD : D = 1 - rp * (1 - ew)) :
    ew * deriv (fun ew ↦ log (ew / (1 - rp * (1 - ew)))) ew = (1 - rp) / D := by
  subst eD
  have hder : HasDerivAt (fun ew ↦ log (ew / (1 - rp * (1 - ew)))) _ ew :=
    ((hasDerivAt_id' _).fun_div ((((hasDerivAt_id' _).const_sub 1).const_mul rp).const_sub 1) hne).log (by positivity)
  rw [hder.deriv]
  field_simp
  ring

/-- At fixed wafer emissivity, the derivative of the logarithm of the apparent emissivity with respect to the plate's reflectance is (1 − ew) / D. -/
theorem deriv_log_apparent_emissivity_wrt_plate_reflectance (ew rp D : ℝ) (hew : 0 < ew) (hrp : 0 < rp) (hne : 1 - rp * (1 - ew) ≠ 0) (hne1 : D ≠ 0)
    (eD : D = 1 - rp * (1 - ew)) :
    deriv (fun rp ↦ log (ew / (1 - rp * (1 - ew)))) rp = (1 - ew) / D := by
  subst eD
  have hder : HasDerivAt (fun rp ↦ log (ew / (1 - rp * (1 - ew)))) _ rp :=
    ((hasDerivAt_const _ ew).fun_div (((hasDerivAt_id' _).mul_const (1 - ew)).const_sub 1) hne).log (by positivity)
  rw [hder.deriv]
  field_simp
  ring

end ApparentEmissivityOfAWaferFacing
